import Mathlib

/-!
# Developer depletion above a patterned resist

A flat resist surface consumes a developer reactant that diffuses steadily through a stagnant liquid layer of thickness H with diffusivity Dd. The concentration at the top of the layer is fixed, and depletion is the amount by which the local concentration lies below it. The flux into the resist has a modulated part J·cos(Q·X), with amplitude J, wavenumber Q and lateral position X. Z is the height above the resist.

In the last theorem, consumption is of first order in the surface concentration, and open and dense blocks of equal width alternate with weak contrast. Kb is the mean of their uptake velocities, and v is a dimensionless factor multiplying it. T0 = H/Dd and T1 = tanh(Q·H)/(Dd·Q) are the ratios of surface depletion to flux for the uniform part and for the fundamental, whose wavenumber is Q.
-/

open Real

namespace DeveloperDepletionAboveAPatternedResist

/-- At the resist surface, −Dd times the derivative of the modulated depletion with respect to height Z equals the modulated flux J·cos(Q·X). -/
theorem modulated_depletion_gives_surface_flux (Q H X Dd J : ℝ) (hQ : 0 < Q) (hH : 0 < H) (hX : 0 < X) (hDd : 0 < Dd) (hJ : 0 < J) :
    (-Dd) * deriv (fun Z ↦ J * sinh (Q * (H - Z)) / (Dd * Q * cosh (Q * H)) * cos (Q * X)) 0 = J * cos (Q * X) := by
  have hder : HasDerivAt (fun Z ↦ J * sinh (Q * (H - Z)) / (Dd * Q * cosh (Q * H)) * cos (Q * X)) _ 0 :=
    (((((hasDerivAt_id' _).const_sub H).const_mul Q).sinh.const_mul J).div_const (Dd * Q * cosh (Q * H))).mul_const (cos (Q * X))
  rw [hder.deriv]
  field_simp
  ring

/-- At Z = 0 the modulated depletion equals the modulated flux J·cos(Q·X) times tanh(Q·H)/(Dd·Q). -/
theorem modulated_depletion_at_resist_surface (Q H X Dd J : ℝ) (hQ : 0 < Q) (hH : 0 < H) (hX : 0 < X) (hDd : 0 < Dd) (hJ : 0 < J) :
    J * sinh (Q * (H - 0)) / (Dd * Q * cosh (Q * H)) * cos (Q * X) = J * tanh (Q * H) / (Dd * Q) * cos (Q * X) := by
  simp only [Real.sinh_eq, Real.cosh_eq, Real.tanh_eq_sinh_div_cosh]
  field_simp
  ring

/-- The weak-contrast feedback factor 1/((1 + v·Kb·T0)(1 + v·Kb·T1)) has the derivative −Kb·(T0 + T1) with respect to v at v = 0. -/
theorem first_order_feedback_correction (Kb T0 T1 : ℝ) (hKb : 0 < Kb) (hT0 : 0 < T0) (hT1 : 0 < T1)
    (hne : (1 + 0 * Kb * T0) * (1 + 0 * Kb * T1) ≠ 0) :
    deriv (fun v ↦ 1 / ((1 + v * Kb * T0) * (1 + v * Kb * T1))) 0 = (-Kb) * (T0 + T1) := by
  have hder : HasDerivAt (fun v ↦ 1 / ((1 + v * Kb * T0) * (1 + v * Kb * T1))) _ 0 :=
    (hasDerivAt_const _ 1).fun_div (((((hasDerivAt_id' _).mul_const Kb).mul_const T0).const_add 1).fun_mul ((((hasDerivAt_id' _).mul_const Kb).mul_const T1).const_add 1)) (by positivity)
  rw [hder.deriv]
  ring

end DeveloperDepletionAboveAPatternedResist
